import Mathlib

/-!
# Dissolution of a Ni barrier film in a molten Sn-rich microbump

A Ni film dissolves into a uniform molten solder bump held at its peak temperature, without compound formation. The Nernst–Brunner flux law and mass balance give dC/dt = (kk/ll)(cs − C) for the Ni concentration C. Here tt is time, kk the transfer coefficient, ll the bump volume per pad area, cs the solubility at the peak temperature, and cz the initial concentration.

For an ideal dilute solute, ln(solubility at ty / solubility at tx) = qq(1/tx − 1/ty), where tx is the solder's melting temperature, ty the absolute temperature, and qq = Q/R the constant enthalpy of solution over the gas constant.

The threshold thickness for film survival is proportional to solubility minus cz, so wrongly using the melting-point solubility underestimates it. That solubility is the sum aa + dc; bb is the rise in solubility from melting to peak temperature.
-/

open Real

namespace DissolutionOfANiBarrierFilm

/-- The van 't Hoff exponent qq(1/tx − 1/ty), the logarithm of the solubility relative to its melting-point value, has derivative qq/ty² with respect to the temperature ty. -/
theorem log_solubility_temperature_derivative (qq tx ty : ℝ) (hqq : 0 < qq) (htx : 0 < tx) (hty : 0 < ty) :
    deriv (fun ty ↦ qq * (1 / tx - 1 / ty)) ty = qq / ty ^ 2 := by
  have hder : HasDerivAt (fun ty ↦ qq * (1 / tx - 1 / ty)) _ ty :=
    (((hasDerivAt_const _ 1).fun_div (hasDerivAt_id' _) (by positivity)).const_sub (1 / tx)).const_mul qq
  rw [hder.deriv]
  ring

/-- The concentration C = cs − (cs − cz)·exp(−kk·tt/ll) satisfies the dissolution rate equation: its derivative with respect to the time tt is (kk/ll)(cs − C). -/
theorem exponential_concentration_satisfies_rate_equation (tt kk ll cs cz : ℝ) (htt : 0 < tt) (hkk : 0 < kk) (hll : 0 < ll) (hcs : 0 < cs)
    (hcz : 0 < cz) :
    deriv (fun tt ↦ cs - (cs - cz) * exp ((-kk) * tt / ll)) tt = kk / ll * (cs - (cs - (cs - cz) * exp ((-kk) * tt / ll))) := by
  have hder : HasDerivAt (fun tt ↦ cs - (cs - cz) * exp ((-kk) * tt / ll)) _ tt :=
    ((((hasDerivAt_id' _).const_mul (-kk)).div_const ll).exp.const_mul (cs - cz)).const_sub cs
  rw [hder.deriv]
  ring

/-- The ratio of the threshold thickness from the peak solubility to that from the melting-point solubility, (aa + bb + dc − cz)/(aa + dc − cz), has derivative bb/(aa + dc − cz)² with respect to the initial concentration cz, provided cz differs from the melting-point solubility aa + dc. -/
theorem threshold_ratio_derivative_in_initial_concentration (cz aa bb dc : ℝ) (hcz : 0 < cz) (haa : 0 < aa) (hbb : 0 < bb) (hdc : 0 < dc)
    (hne : aa + dc - cz ≠ 0) (hne1 : (aa + dc - cz) ^ 2 ≠ 0) :
    deriv (fun cz ↦ (aa + bb + dc - cz) / (aa + dc - cz)) cz = bb / (aa + dc - cz) ^ 2 := by
  have hder : HasDerivAt (fun cz ↦ (aa + bb + dc - cz) / (aa + dc - cz)) _ cz :=
    ((hasDerivAt_id' _).const_sub (aa + bb + dc)).fun_div ((hasDerivAt_id' _).const_sub (aa + dc)) hne
  rw [hder.deriv]
  ring

end DissolutionOfANiBarrierFilm
